import Mathlib

/-!
# Uniform polarisation states beside a ferroelectric domain wall

A flat wall separates two antiparallel ferroelectric domains in a uniform, constant electric field ee along the polarisation axis. The polarisation p follows the time-dependent Ginzburg–Landau equation γ ∂p/∂t = g ∂²p/∂x² + aa·p − bs·p³ + ee, where x is the position along the wall normal, γ the kinetic coefficient and g the gradient coefficient. The coefficient bs is positive. The last three terms together form the local driving term, which vanishes in the uniform states p1 < p2 < p3. The outer states p1 and p3 are the polarisations of the two domains, and dd = p3 − p1 is their difference. The three states sum to zero, and aa and ee are expressed through them and bs.
-/

open Real

namespace UniformPolarisationStatesBesideAFerroelectric

/-- The local driving term aa·p − bs·p³ + ee equals −bs times the product of the differences between the polarisation p and each of the three uniform states. -/
theorem driving_term_factors_over_uniform_states (p p1 dd bs p3 p2 aa ee : ℝ) (hdd : 0 < dd) (hbs : 0 < bs) (ep3 : p3 = p1 + dd)
    (ep2 : p2 = -(p1 + p3)) (eaa : aa = (-bs) * (p1 * p2 + p2 * p3 + p1 * p3))
    (eee : ee = bs * p1 * p2 * p3) :
    aa * p - bs * p ^ 3 + ee = (-bs) * (p - p1) * (p - p2) * (p - p3) := by
  subst eee eaa ep2 ep3
  ring

/-- The square of the polarisation difference between the two domains equals 4·aa/bs minus three times the square of the middle state's polarisation p2. -/
theorem sq_domain_polarisation_difference_eq (p1 dd bs p3 p2 aa : ℝ) (hdd : 0 < dd) (hbs : 0 < bs) (ep3 : p3 = p1 + dd)
    (ep2 : p2 = -(p1 + p3)) (eaa : aa = (-bs) * (p1 * p2 + p2 * p3 + p1 * p3)) :
    dd ^ 2 = 4 * aa / bs - 3 * p2 ^ 2 := by
  subst eaa ep2 ep3
  field_simp
  ring

end UniformPolarisationStatesBesideAFerroelectric
